import Mathlib

/-!
# Centre-of-mass separation and magnetic kinetic energy for electrons in a parabolic potential

Interacting electrons move in a parabolic potential, optionally in a uniform magnetic field B > 0 along z. The identities below are algebraic steps in separating their centre of mass. Positions and momenta are real numbers here, not operators.

In the three-electron identities, x1, x2, x3 are the electrons' coordinates along one axis, and Xc = (x1 + x2 + x3)/3 is the centre-of-mass coordinate. Likewise p1, p2, p3 are their momentum components along one axis, possibly another, and Pc = p1 + p2 + p3 is the total. Internal coordinates are xi − Xc and internal momenta pi − Pc/3.

In the magnetic identity, x1, x2 instead denote one electron's x and y coordinates and p1, p2 its canonical momenta along x and y. Its mass is ms, its charge −e, and wc = eB/ms is the cyclotron frequency. The vector potential is A = (B/2)(−x2, x1, 0).
-/

open Real

namespace CentreOfMassSeparationAndMagnetic

/-- For three electrons, the sum of the squared coordinates along one axis equals three times the squared centre-of-mass coordinate plus the sum of the squared internal coordinates. -/
theorem sum_sq_positions_splits_three_electrons (x1 x2 x3 Xc : ℝ) (eXc : Xc = (x1 + x2 + x3) / 3) :
    x1 ^ 2 + x2 ^ 2 + x3 ^ 2 = 3 * Xc ^ 2 + (x1 - Xc) ^ 2 + (x2 - Xc) ^ 2 + (x3 - Xc) ^ 2 := by
  subst eXc
  ring

/-- For three electrons, the sum of the squared momenta along one axis equals one third of the squared total momentum plus the sum of the squared internal momenta. -/
theorem sum_sq_momenta_splits_three_electrons (p1 p2 p3 Pc : ℝ) (ePc : Pc = p1 + p2 + p3) :
    p1 ^ 2 + p2 ^ 2 + p3 ^ 2 = Pc ^ 2 / 3 + (p1 - Pc / 3) ^ 2 + (p2 - Pc / 3) ^ 2 + (p3 - Pc / 3) ^ 2 := by
  subst ePc
  ring

/-- In the symmetric gauge, one electron's kinetic energy across the magnetic field equals the field-free term, plus wc/2 times the canonical angular momentum along z, plus the diamagnetic term ms·wc²(x1² + x2²)/8. -/
theorem transverse_kinetic_energy_in_symmetric_gauge (x1 x2 p1 p2 wc ms : ℝ) (hwc : 0 < wc) (hms : 0 < ms) :
    ((p1 - ms * wc * x2 / 2) ^ 2 + (p2 + ms * wc * x1 / 2) ^ 2) / (2 * ms) = (p1 ^ 2 + p2 ^ 2) / (2 * ms) + wc / 2 * (x1 * p2 - x2 * p1) + ms * wc ^ 2 * (x1 ^ 2 + x2 ^ 2) / 8 := by
  field_simp
  ring

/-- For three electrons, the sum of the products of coordinate and momentum equals Xc·Pc plus the sum of the products of internal coordinate and internal momentum. With coordinates along x and momenta along y, this splits the x·p_y term of the angular momentum along z. -/
theorem sum_position_momentum_products_splits_three_electrons (x1 x2 x3 p1 p2 p3 Pc Xc : ℝ) (ePc : Pc = p1 + p2 + p3) (eXc : Xc = (x1 + x2 + x3) / 3) :
    x1 * p1 + x2 * p2 + x3 * p3 = Xc * Pc + (x1 - Xc) * (p1 - Pc / 3) + (x2 - Xc) * (p2 - Pc / 3) + (x3 - Xc) * (p3 - Pc / 3) := by
  subst eXc ePc
  ring

end CentreOfMassSeparationAndMagnetic
